import Mathlib

/-!
# Water film on a pad with a dissolved salt residue

A salt residue on an inert copper pad takes up water from humid air and forms a solution film. The solution is ideal and the dissolved salt fully dissociated, with nu ions per formula unit. Per pad area, n is the moles of water and m the moles of dissolved salt, counted in formula units. The Gibbs energy of mixing per area, divided by RT, is then n·log(n/(n + nu·m)) + nu·m·log(nu·m/(n + nu·m)), with the natural logarithm.

For a fully dissolved residue in equilibrium with the vapour, the film thickness is nu·g·V·r/(1 − r). Here g is the loading in moles of formula units per area, V the molar volume of liquid water, and r the relative humidity as a fraction. The thickness is the volume of water per area, without the volume of the salt.
-/

open Real

namespace WaterFilmOnAPadWith

/-- The derivative of the Gibbs energy of mixing (divided by RT) with respect to the amount of water is the logarithm of the mole fraction of water. -/
theorem deriv_mixing_energy_water (n m nu : ℝ) (hn : 0 < n) (hm : 0 < m) (hnu : 0 < nu) :
    deriv (fun n ↦ n * log (n / (n + nu * m)) + nu * m * log (nu * m / (n + nu * m))) n = log (n / (n + nu * m)) := by
  have hder : HasDerivAt (fun n ↦ n * log (n / (n + nu * m)) + nu * m * log (nu * m / (n + nu * m))) _ n :=
    ((hasDerivAt_id' _).fun_mul (((hasDerivAt_id' _).fun_div ((hasDerivAt_id' _).add_const (nu * m)) (by positivity)).log (by positivity))).fun_add ((((hasDerivAt_const _ (nu * m)).fun_div ((hasDerivAt_id' _).add_const (nu * m)) (by positivity)).log (by positivity)).const_mul (nu * m))
  rw [hder.deriv]
  field_simp
  ring

/-- The derivative of the Gibbs energy of mixing (divided by RT) with respect to the amount of dissolved salt is the number of ions per formula unit times the logarithm of the mole fraction of ions. -/
theorem deriv_mixing_energy_salt (n m nu : ℝ) (hn : 0 < n) (hm : 0 < m) (hnu : 0 < nu) :
    deriv (fun m ↦ n * log (n / (n + nu * m)) + nu * m * log (nu * m / (n + nu * m))) m = nu * log (nu * m / (n + nu * m)) := by
  have hder : HasDerivAt (fun m ↦ n * log (n / (n + nu * m)) + nu * m * log (nu * m / (n + nu * m))) _ m :=
    ((((hasDerivAt_const _ n).fun_div (((hasDerivAt_id' _).const_mul nu).const_add n) (by positivity)).log (by positivity)).const_mul n).fun_add (((hasDerivAt_id' _).const_mul nu).fun_mul ((((hasDerivAt_id' _).const_mul nu).fun_div (((hasDerivAt_id' _).const_mul nu).const_add n) (by positivity)).log (by positivity)))
  rw [hder.deriv]
  field_simp
  ring

/-- The derivative of the film thickness nu·g·V·r/(1 − r) with respect to the relative humidity r is nu·g·V/(1 − r)². -/
theorem deriv_film_thickness_humidity (nu r g V : ℝ) (hnu : 0 < nu) (hr : 0 < r) (hg : 0 < g) (hV : 0 < V) (hne : 1 - r ≠ 0)
    (hne1 : (1 - r) ^ 2 ≠ 0) :
    deriv (fun r ↦ nu * g * V * r / (1 - r)) r = nu * g * V / (1 - r) ^ 2 := by
  have hder : HasDerivAt (fun r ↦ nu * g * V * r / (1 - r)) _ r :=
    ((hasDerivAt_id' _).const_mul (nu * g * V)).fun_div ((hasDerivAt_id' _).const_sub 1) hne
  rw [hder.deriv]
  ring

/-- The salt concentration, taken as the loading divided by the film thickness, has zero derivative with respect to the loading at fixed relative humidity. -/
theorem deriv_salt_concentration_loading_eq_zero (nu r g V : ℝ) (hnu : 0 < nu) (hr : 0 < r) (hg : 0 < g) (hV : 0 < V)
    (hne : nu * g * V * r / (1 - r) ≠ 0) (hne1 : 1 - r ≠ 0) :
    deriv (fun g ↦ g / (nu * g * V * r / (1 - r))) g = 0 := by
  have hder : HasDerivAt (fun g ↦ g / (nu * g * V * r / (1 - r))) _ g :=
    (hasDerivAt_id' _).fun_div (((((hasDerivAt_id' _).const_mul nu).mul_const V).mul_const r).div_const (1 - r)) hne
  rw [hder.deriv]
  ring

end WaterFilmOnAPadWith
